import Mathlib

/-!
# Identities for the Barker–Watts reaction-field pair potential

Each point charge is the centre of a vacuum sphere of cutoff radius a, surrounded by a linear, homogeneous, isotropic dielectric of relative permittivity ep. The force on it comes from the field at the centre, with the boundary held fixed. Two charges at distance r < a then have the Barker–Watts energy qᵢqⱼ/(4πε₀)·(1/r + ksym·r² − csym). Here ksym = (ep−1)/((2ep+1)a³), and csym = 1/a + ksym·a² makes the energy vanish at the cutoff. The ratio of the force just inside the cutoff to the vacuum Coulomb force is etasym = 3/(2ep+1).

For an off-centre charge, s is its distance from the centre, and w is the cosine of the angle at the centre between this charge and a boundary point. In groups of charges, q1, q2, q3 are site charges and y1, …, y5 are site coordinates along one Cartesian axis.
-/

open Real

namespace IdentitiesForTheBarkerWattsReaction

/-- The constant csym = 1/a + ksym·a², which shifts the pair potential to zero at the cutoff, equals 3ep/((2ep+1)a). -/
theorem shift_constant_closed_form (a ep ksym csym : ℝ) (ha : 0 < a) (hep : 0 < ep)
    (eksym : ksym = (ep - 1) / ((2 * ep + 1) * a ^ 3)) (ecsym : csym = 1 / a + ksym * a ^ 2) :
    csym = 3 * ep / ((2 * ep + 1) * a) := by
  subst ecsym eksym
  field_simp
  ring

/-- For relative permittivity 1, the distance dependence 1/r + ksym·r² − csym of the pair potential reduces to the shifted Coulomb form 1/r − 1/a. -/
theorem shifted_coulomb_at_unit_permittivity (r a : ℝ) (hr : 0 < r) (ha : 0 < a) :
    1 / r + (1 - 1) / ((2 * 1 + 1) * a ^ 3) * r ^ 2 - (1 / a + (1 - 1) / ((2 * 1 + 1) * a ^ 3) * a ^ 2) = 1 / r - 1 / a := by
  ring

/-- In terms of the force ratio etasym at the cutoff, the coefficient ksym of r² equals (1 − etasym)/(2a³). -/
theorem reaction_field_coefficient_from_force_ratio (a ep etasym ksym : ℝ) (ha : 0 < a) (hep : 0 < ep) (eetasym : etasym = 3 / (2 * ep + 1))
    (eksym : ksym = (ep - 1) / ((2 * ep + 1) * a ^ 3)) :
    ksym = (1 - etasym) / (2 * a ^ 3) := by
  subst eksym eetasym
  field_simp
  ring

/-- In terms of the force ratio etasym at the cutoff, the shift constant csym equals (3 − etasym)/(2a). -/
theorem shift_constant_from_force_ratio (a ep ksym csym etasym : ℝ) (ha : 0 < a) (hep : 0 < ep)
    (eksym : ksym = (ep - 1) / ((2 * ep + 1) * a ^ 3)) (ecsym : csym = 1 / a + ksym * a ^ 2)
    (eetasym : etasym = 3 / (2 * ep + 1)) :
    csym = (3 - etasym) / (2 * a) := by
  subst eetasym ecsym eksym
  field_simp
  ring

/-- For a boundary point with w > 0, the squared distance to the charge at s, multiplied by (a/s)², equals the squared distance to the image point at a²/s on the same ray from the centre. Both squared distances are written by the law of cosines. -/
theorem squared_distance_to_image_charge_on_boundary (s a w : ℝ) (hs : 0 < s) (ha : 0 < a) (hw : 0 < w) :
    (a ^ 2 + s ^ 2 - 2 * a * s * w) * (a / s) ^ 2 = a ^ 2 + a ^ 4 / s ^ 2 - 2 * a ^ 3 * w / s := by
  field_simp
  ring

/-- For three charges q1, q2, q3 at coordinates y1, y2, y3, the sum of qᵢqⱼ(yᵢ − yⱼ)² over pairs equals the total charge times Σqᵢyᵢ², minus the square of the dipole component Σqᵢyᵢ. -/
theorem three_charge_sum_of_weighted_squared_separations (q1 q2 q3 y1 y2 y3 : ℝ) :
    q1 * q2 * (y1 - y2) ^ 2 + q1 * q3 * (y1 - y3) ^ 2 + q2 * q3 * (y2 - y3) ^ 2 = (q1 + q2 + q3) * (q1 * y1 ^ 2 + q2 * y2 ^ 2 + q3 * y3 ^ 2) - (q1 * y1 + q2 * y2 + q3 * y3) ^ 2 := by
  ring

/-- For three charges, the sum of the charge products over pairs is half the difference between the squared total charge and the sum of the squared charges. -/
theorem three_charge_sum_of_pair_products (q1 q2 q3 : ℝ) :
    q1 * q2 + q1 * q3 + q2 * q3 = ((q1 + q2 + q3) ^ 2 - q1 ^ 2 - q2 ^ 2 - q3 ^ 2) / 2 := by
  ring

/-- One neutral molecule has charges q1, q2, −(q1+q2) at y1, y2, y3, and another has charges q3, −q3 at y4, y5. Summed over the six intermolecular site pairs, the charge product times the squared separation along the axis equals −2 times the product of the two molecules' dipole components along that axis. -/
theorem neutral_molecules_quadratic_terms_give_dipole_product (q1 q2 q3 y1 y2 y3 y4 y5 : ℝ) :
    q3 * (q1 * ((y1 - y4) ^ 2 - (y1 - y5) ^ 2) + q2 * ((y2 - y4) ^ 2 - (y2 - y5) ^ 2) - (q1 + q2) * ((y3 - y4) ^ 2 - (y3 - y5) ^ 2)) = (-2) * (q1 * y1 + q2 * y2 - (q1 + q2) * y3) * q3 * (y4 - y5) := by
  ring

end IdentitiesForTheBarkerWattsReaction
